import Mathlib

/-!
# Electron reflectivity of a growing monolayer in the optical-layer model

Electrons with normal wave number k_z strike a substrate partly covered by a layer of thickness d. Scattering is elastic, without absorption. The uniform substrate adds U₀ to k_z²; the laterally averaged layer adds x·U₀, where x is the coverage.

Here uu = U₀/k_z² and kk = k_z·d; x, uu and kk are positive. The normal wave numbers in layer and substrate, divided by k_z, are n1 = √(1 + x·uu) and n2 = √(1 + uu). The interface reflection amplitudes are a01 = (1 − n1)/(1 + n1) (vacuum–layer), a12 = (n1 − n2)/(n1 + n2) (layer–substrate) and a02 = (1 − n2)/(1 + n2) (vacuum–substrate). The one-way phase across the layer is phs = n1·kk.

Taken as given are the reflectivity Rs = |(a01 + a12·exp(2i·phs))/(1 + a01·a12·exp(2i·phs))|², written in real form, and the condition r = −(uu/4)(1 + r)² that adding a slice of substrate leaves the reflection amplitude r unchanged.
-/

open Real

namespace ElectronReflectivityOfAGrowingMonolayer

/-- The reflection amplitude a02 of the bare substrate satisfies r = −(uu/4)(1 + r)², the condition for invariance under adding a slice of substrate. -/
theorem substrate_amplitude_solves_invariance_condition (uu n2 a02 : ℝ) (huu : 0 < uu) (en2 : n2 = √(1 + uu)) (ea02 : a02 = (1 - n2) / (1 + n2)) :
    a02 = (-uu) / 4 * (1 + a02) ^ 2 := by
  subst ea02 en2
  grind

/-- For nonzero a02, the reciprocal 1/a02 also satisfies the invariance condition r = −(uu/4)(1 + r)². -/
theorem reciprocal_substrate_amplitude_solves_invariance_condition (uu n2 a02 : ℝ) (huu : 0 < uu) (hne : a02 ≠ 0) (en2 : n2 = √(1 + uu))
    (ea02 : a02 = (1 - n2) / (1 + n2)) :
    1 / a02 = (-uu) / 4 * (1 + 1 / a02) ^ 2 := by
  subst ea02 en2
  grind

/-- The reflectivity of the substrate with its layer, Rs = (a01² + a12² + 2·a01·a12·cos(2·phs))/D with D = 1 + a01²·a12² + 2·a01·a12·cos(2·phs) nonzero, equals 1 − (1 − a01²)(1 − a12²)/D. -/
theorem layer_reflectivity_eq_one_sub_interface_quotient (x uu kk n1 a01 n2 a12 phs Rs : ℝ) (hx : 0 < x) (huu : 0 < uu) (hkk : 0 < kk)
    (hne : 1 + a01 ^ 2 * a12 ^ 2 + 2 * a01 * a12 * cos (2 * phs) ≠ 0)
    (en1 : n1 = √(1 + x * uu)) (ea01 : a01 = (1 - n1) / (1 + n1)) (en2 : n2 = √(1 + uu))
    (ea12 : a12 = (n1 - n2) / (n1 + n2)) (ephs : phs = n1 * kk)
    (eRs : Rs = (a01 ^ 2 + a12 ^ 2 + 2 * a01 * a12 * cos (2 * phs)) / (1 + a01 ^ 2 * a12 ^ 2 + 2 * a01 * a12 * cos (2 * phs))) :
    Rs = 1 - (1 - a01 ^ 2) * (1 - a12 ^ 2) / (1 + a01 ^ 2 * a12 ^ 2 + 2 * a01 * a12 * cos (2 * phs)) := by
  subst eRs ephs ea12 en2 ea01 en1
  grind

end ElectronReflectivityOfAGrowingMonolayer
